import Mathlib

/-!
# Hold-capacitor noise and conversion-gain error in an image sensor's column readout

A silicon pixel is read through a column amplifier of gain G onto two hold capacitors; a unit-gain output stage forms their difference. The chain is linear and offset-free, noise voltages are independent zero-mean Gaussians, and the electron count is Poisson.

The dark output variance is G²·ps+ks+bs. Here ps is the noise variance of pixel and amplifier input before amplification, ks=2kT/C the capacitors' thermal noise variance (capacitance C each, temperature T, Boltzmann constant k), and bs the output stage's noise variance. Gs is the operating gain, Ga another gain.

At gain Gs, gs is the output voltage per electron and ws the dark variance. Light yielding ns electrons on average gives mean output gs·ns, variance gs²·ns+ws, and third and fourth cumulants gs³·ns and gs⁴·ns. Ns counts independent readouts per series. Standard sampling formulas and first-order error propagation are assumed.
-/

open Real

namespace HoldCapacitorNoiseAndConversionGain

/-- The dark variance at gain Gs minus that at unit gain, divided by Gs² − 1 ≠ 0, equals the noise variance ps ahead of the gain. -/
theorem pre_gain_variance_from_two_dark_variances (ps ks bs Gs : ℝ) (hps : 0 < ps) (hks : 0 < ks) (hbs : 0 < bs) (hGs : 0 < Gs)
    (hne : Gs ^ 2 - 1 ≠ 0) :
    (Gs ^ 2 * ps + ks + bs - (ps + ks + bs)) / (Gs ^ 2 - 1) = ps := by
  field_simp
  ring

/-- Take Gs² times the dark variance at unit gain, subtract the dark variance at gain Gs, and divide by Gs² − 1 ≠ 0. Subtracting the output-stage variance bs from this leaves the hold-capacitor variance ks. -/
theorem capacitor_variance_from_unit_and_operating_gain (ps ks bs Gs : ℝ) (hps : 0 < ps) (hks : 0 < ks) (hbs : 0 < bs) (hGs : 0 < Gs)
    (hne : Gs ^ 2 - 1 ≠ 0) :
    (Gs ^ 2 * (ps + ks + bs) - (Gs ^ 2 * ps + ks + bs)) / (Gs ^ 2 - 1) - bs = ks := by
  field_simp
  ring

/-- The relative variance that the illuminated series contributes to the estimate of gs is written as the sum of the terms from its sample variance, its sample mean and their covariance. The terms in 1/(Ns·ns) cancel, leaving 2/(Ns − 1)·(gs²·ns + ws)²/(gs²·ns)² + ws/(Ns·(gs·ns)²). -/
theorem poisson_cumulant_terms_cancel_in_conversion_gain_error (gs ns ws Ns : ℝ) (hgs : 0 < gs) (hns : 0 < ns) (hws : 0 < ws) (hNs : 0 < Ns)
    (hne : Ns - 1 ≠ 0) :
    (2 * (gs ^ 2 * ns + ws) ^ 2 / (Ns - 1) + gs ^ 4 * ns / Ns) / (gs ^ 2 * ns) ^ 2 + (gs ^ 2 * ns + ws) / (Ns * (gs * ns) ^ 2) - 2 * gs ^ 3 * ns / (Ns * gs ^ 2 * ns * gs * ns) = 2 / (Ns - 1) * (gs ^ 2 * ns + ws) ^ 2 / (gs ^ 2 * ns) ^ 2 + ws / (Ns * (gs * ns) ^ 2) := by
  field_simp
  ring

/-- The dark variance at gain Ga equals the weighted sum of the dark variances at unit gain and at gain Gs ≠ 1, with the respective weights (Gs² − Ga²)/(Gs² − 1) and (Ga² − 1)/(Gs² − 1). -/
theorem dark_variance_interpolates_linearly_in_gain_squared (ps ks bs Gs Ga : ℝ) (hps : 0 < ps) (hks : 0 < ks) (hbs : 0 < bs) (hGs : 0 < Gs)
    (hGa : 0 < Ga) (hne : Gs ^ 2 - 1 ≠ 0) :
    (Gs ^ 2 - Ga ^ 2) / (Gs ^ 2 - 1) * (ps + ks + bs) + (Ga ^ 2 - 1) / (Gs ^ 2 - 1) * (Gs ^ 2 * ps + ks + bs) = Ga ^ 2 * ps + ks + bs := by
  field_simp
  ring

/-- For distinct gains Ga and Gs, take Gs² times the dark variance at Ga, subtract Ga² times the dark variance at Gs, and divide by Gs² − Ga². Subtracting the output-stage variance bs from this leaves the hold-capacitor variance ks. -/
theorem capacitor_variance_from_any_two_distinct_gains (ps ks bs Gs Ga : ℝ) (hps : 0 < ps) (hks : 0 < ks) (hbs : 0 < bs) (hGs : 0 < Gs)
    (hGa : 0 < Ga) (hne : Gs ^ 2 - Ga ^ 2 ≠ 0) :
    (Gs ^ 2 * (Ga ^ 2 * ps + ks + bs) - Ga ^ 2 * (Gs ^ 2 * ps + ks + bs)) / (Gs ^ 2 - Ga ^ 2) - bs = ks := by
  field_simp
  ring

end HoldCapacitorNoiseAndConversionGain
